import Mathlib

/-!
# Optimal voltage step for the slope of 1/C² in capacitance–voltage profiling

The doping of an n-type silicon layer under a rectifying contact follows from the slope of g = 1/C² against the reverse bias V, where C is the differential capacitance. The slope at the bias V₀ is estimated by the central difference of two readings of g, at V₀ + d and V₀ − d, with the voltage step d > 0. Each reading is off by at most delta, and |g‴(V)| is at most M. The error of the slope is then at most B(d) = delta/d + M·d²/6. The symbols a and b are the slope and the value at V₀ of a cubic model curve for g. The step hs = (3·delta/M)^(1/3) minimises B, so that delta = M·hs³/3, and t = d/hs is the step in units of hs.
-/

open Real

namespace OptimalVoltageStepForTheSlope

/-- For the cubic g = b + a·(V − V₀) + M·(V − V₀)³/6, with the upper reading too high by delta and the lower one too low by delta, the central difference exceeds the true slope a by exactly delta/d + M·d²/6. -/
theorem central_difference_error_of_cubic_eq_bound (d M delta a b : ℝ) (hd : 0 < d) (hM : 0 < M) (hdelta : 0 < delta) (ha : 0 < a)
    (hb : 0 < b) :
    (b + a * d + M * d ^ 3 / 6 + delta - (b + a * (-d) + M * (-d) ^ 3 / 6 - delta)) / (2 * d) - a = delta / d + M * d ^ 2 / 6 := by
  field_simp
  ring

/-- The derivative of the error bound delta/d + M·d²/6 with respect to the step d is M·(d³ − 3·delta/M)/(3·d²). -/
theorem deriv_error_bound_wrt_step (d M delta : ℝ) (hd : 0 < d) (hM : 0 < M) (hdelta : 0 < delta) :
    deriv (fun d ↦ delta / d + M * d ^ 2 / 6) d = M * (d ^ 3 - 3 * delta / M) / (3 * d ^ 2) := by
  have hder : HasDerivAt (fun d ↦ delta / d + M * d ^ 2 / 6) _ d :=
    ((hasDerivAt_const _ delta).fun_div (hasDerivAt_id' _) (by positivity)).fun_add ((((hasDerivAt_id' _).fun_pow 2).const_mul M).div_const 6)
  rw [hder.deriv]
  field_simp
  ring

/-- With delta written as M·hs³/3, the error bound at step d exceeds its value M·hs²/2 at the step hs by M·(d − hs)²·(d + 2·hs)/(6·d). -/
theorem error_bound_excess_over_minimum_factored (d hs M : ℝ) (hd : 0 < d) (hhs : 0 < hs) (hM : 0 < M) :
    M * hs ^ 3 / (3 * d) + M * d ^ 2 / 6 - M * hs ^ 2 / 2 = M * (d - hs) ^ 2 * (d + 2 * hs) / (6 * d) := by
  field_simp
  ring

/-- With delta written as M·hs³/3, the error bound at the step t·hs, divided by its value M·hs²/2 at hs, is (2/t + t²)/3. -/
theorem relative_error_bound_of_scaled_step (hs M t : ℝ) (hhs : 0 < hs) (hM : 0 < M) (ht : 0 < t) :
    (M * hs ^ 3 / (3 * t * hs) + M * (t * hs) ^ 2 / 6) / (M * hs ^ 2 / 2) = (2 / t + t ^ 2) / 3 := by
  field_simp
  ring

end OptimalVoltageStepForTheSlope
